import Mathlib

/-!
# Refractive index of a one-oscillator oxide and its change with temperature

In a model oxide, each cell of volume Vs holds Zs electrons (charge −qs, mass ms), bound without damping at angular frequency wg and driven by the field F0·cos(w·t) at time t. xs is their displacement, es the vacuum permittivity, cs the speed of light; ls and lgs are the vacuum wavelengths for w and wg. Ws is the photon energy, th the temperature above a reference, where the gap (oscillator energy) is Eo and the squared plasma energy As. K2s, K2m and K2g are (plasma frequency/oscillator frequency)²; Rm and Rg are gap²/(gap² − Ws²). One thermal law has gap Egm = Eo·exp(−gg·th) and relative volume exp(3·al·th), with gg the relative gap decrease and al the linear expansion per kelvin; the other has Egg = Eo + gg·th² and Vg = (1 + al·th)³.
-/

open Real

namespace RefractiveIndexOfAOneOscillator

/-- The polarization of the bound electrons, divided by the vacuum permittivity and the driving field, equals K2s·ls²/(ls² − lgs²). -/
theorem susceptibility_in_terms_of_wavelengths (qs ms wg w F0 t Zs Vs es cs K2s lgs ls xs : ℝ) (hqs : 0 < qs) (hms : 0 < ms)
    (hwg : 0 < wg) (hw : 0 < w) (hF0 : 0 < F0) (ht : 0 < t) (hZs : 0 < Zs) (hVs : 0 < Vs)
    (hes : 0 < es) (hcs : 0 < cs) (hne : ms * (wg ^ 2 - w ^ 2) ≠ 0)
    (hne1 : Vs * es * F0 * cos (w * t) ≠ 0) (hne2 : ls ^ 2 - lgs ^ 2 ≠ 0)
    (eK2s : K2s = Zs * qs ^ 2 / (es * ms * Vs * wg ^ 2)) (elgs : lgs = 2 * π * cs / wg)
    (els : ls = 2 * π * cs / w)
    (exs : xs = (-qs) * F0 * cos (w * t) / (ms * (wg ^ 2 - w ^ 2))) :
    (-Zs) * qs * xs / (Vs * es * F0 * cos (w * t)) = K2s * ls ^ 2 / (ls ^ 2 - lgs ^ 2) := by
  subst exs els elgs eK2s
  grind

/-- With exponential laws for the gap and the cell volume, the temperature derivative of the squared ratio of plasma to oscillator frequency is (2·gg − 3·al) times that squared ratio. -/
theorem deriv_squared_frequency_ratio_exponential_law (As Eo al gg th Egm K2m : ℝ) (hAs : 0 < As) (hEo : 0 < Eo) (hal : 0 < al) (hgg : 0 < gg)
    (hth : 0 < th) (eEgm : Egm = Eo * exp ((-gg) * th))
    (eK2m : K2m = As * exp ((-3) * al * th) / Egm ^ 2) :
    deriv (fun th ↦ As * exp ((-3) * al * th) / (Eo * exp ((-gg) * th)) ^ 2) th = (2 * gg - 3 * al) * K2m := by
  subst eK2m eEgm
  have hder : HasDerivAt (fun th ↦ As * exp ((-3) * al * th) / (Eo * exp ((-gg) * th)) ^ 2) _ th :=
    (((hasDerivAt_id' _).const_mul ((-3) * al)).exp.const_mul As).fun_div ((((hasDerivAt_id' _).const_mul (-gg)).exp.const_mul Eo).fun_pow 2) (by positivity)
  rw [hder.deriv]
  field_simp
  ring

/-- With an exponentially shrinking gap and a fixed photon energy, the temperature derivative of the dispersion factor Rm is 2·gg·Rm·(Rm − 1). -/
theorem deriv_dispersion_factor_exponential_gap (Eo Ws gg th Egm Rm : ℝ) (hEo : 0 < Eo) (hWs : 0 < Ws) (hgg : 0 < gg) (hth : 0 < th)
    (hne : Egm ^ 2 - Ws ^ 2 ≠ 0) (hne1 : (Eo * exp ((-gg) * th)) ^ 2 - Ws ^ 2 ≠ 0)
    (eEgm : Egm = Eo * exp ((-gg) * th)) (eRm : Rm = Egm ^ 2 / (Egm ^ 2 - Ws ^ 2)) :
    deriv (fun th ↦ (Eo * exp ((-gg) * th)) ^ 2 / ((Eo * exp ((-gg) * th)) ^ 2 - Ws ^ 2)) th = 2 * gg * Rm * (Rm - 1) := by
  subst eRm eEgm
  have hder : HasDerivAt (fun th ↦ (Eo * exp ((-gg) * th)) ^ 2 / ((Eo * exp ((-gg) * th)) ^ 2 - Ws ^ 2)) _ th :=
    ((((hasDerivAt_id' _).const_mul (-gg)).exp.const_mul Eo).fun_pow 2).fun_div (((((hasDerivAt_id' _).const_mul (-gg)).exp.const_mul Eo).fun_pow 2).sub_const (Ws ^ 2)) hne1
  rw [hder.deriv]
  grind

/-- For a gap that changes quadratically with temperature and a cell whose edges grow linearly, the temperature derivative of the squared refractive index 1 + K2g·Rg is the sum of a volume term proportional to Rg and a gap term proportional to Rg². -/
theorem deriv_index_sq_eq_expansion_add_gap_term_quadratic_gap (As Eo Ws al gg th Egg Vg K2g Rg : ℝ) (hAs : 0 < As) (hEo : 0 < Eo) (hWs : 0 < Ws)
    (hal : 0 < al) (hgg : 0 < gg) (hth : 0 < th) (hne : Egg ^ 2 - Ws ^ 2 ≠ 0)
    (hne1 : (1 + al * th) ^ 3 * ((Eo + gg * th ^ 2) ^ 2 - Ws ^ 2) ≠ 0)
    (eEgg : Egg = Eo + gg * th ^ 2) (eVg : Vg = (1 + al * th) ^ 3)
    (eK2g : K2g = As / (Vg * Egg ^ 2)) (eRg : Rg = Egg ^ 2 / (Egg ^ 2 - Ws ^ 2)) :
    deriv (fun th ↦ 1 + As / ((1 + al * th) ^ 3 * ((Eo + gg * th ^ 2) ^ 2 - Ws ^ 2))) th = (-K2g) * Rg * deriv (fun th ↦ (1 + al * th) ^ 3) th / Vg - 2 * K2g * Rg ^ 2 * deriv (fun th ↦ Eo + gg * th ^ 2) th / Egg := by
  subst eRg eK2g eVg eEgg
  have hder1 : HasDerivAt (fun th ↦ 1 + As / ((1 + al * th) ^ 3 * ((Eo + gg * th ^ 2) ^ 2 - Ws ^ 2))) _ th :=
    ((hasDerivAt_const _ As).fun_div (((((hasDerivAt_id' _).const_mul al).const_add 1).fun_pow 3).fun_mul ((((((hasDerivAt_id' _).fun_pow 2).const_mul gg).const_add Eo).fun_pow 2).sub_const (Ws ^ 2))) hne1).const_add 1
  have hder2 : HasDerivAt (fun th ↦ (1 + al * th) ^ 3) _ th :=
    (((hasDerivAt_id' _).const_mul al).const_add 1).fun_pow 3
  have hder3 : HasDerivAt (fun th ↦ Eo + gg * th ^ 2) _ th :=
    (((hasDerivAt_id' _).fun_pow 2).const_mul gg).const_add Eo
  rw [hder1.deriv, hder2.deriv, hder3.deriv]
  field_simp
  ring

end RefractiveIndexOfAOneOscillator
